import Mathlib

/-!
# Two algebraic steps for the two-photon dose of laser pulses in lens glass

A model lens glass absorbs the power βI² per volume, with I the laser intensity and β constant. A pulse of fluence F = ∫I dt delivers the two-photon dose ∫I² dt = F²/T, where T is its effective duration.

In the first theorem, a Gaussian pulse proportional to exp(−z²/(2σ²)), with width parameter σ, is split into two equal copies whose intensities add without interference. Here z is the time measured from the peak of the undelayed copy, and dl is the delay of the other copy. The dose of the combined pulse contains the time integral of the product of their intensities.

In the second theorem, two pulses of the same effective duration have fluences F(1 + a) and F(1 − a), so a is the relative deviation from their mean fluence F.
-/

open Real

namespace TwoAlgebraicStepsForTheTwo

/-- The sum z² + (z − dl)², which appears in the exponent of the product of a Gaussian pulse and its delayed copy, equals 2(z − dl/2)² + dl²/2. -/
theorem complete_square_in_pulse_overlap_exponent (z dl : ℝ) :
    z ^ 2 + (z - dl) ^ 2 = 2 * (z - dl / 2) ^ 2 + dl ^ 2 / 2 := by
  ring

/-- For two pulses whose fluences are 1 + a and 1 − a times their mean, with a > 0, the mean of the squares of these relative fluences is 1 + a². -/
theorem mean_square_of_two_opposite_relative_fluences (a : ℝ) (ha : 0 < a) :
    ((1 + a) ^ 2 + (1 - a) ^ 2) / 2 = 1 + a ^ 2 := by
  ring

end TwoAlgebraicStepsForTheTwo
